import Mathlib

/-!
# Self-repelling hole cloud

A cloud of holes fills a sphere uniformly in a homogeneous, isotropic, linear dielectric without boundaries or fixed space charge. The number of holes is constant. Each hole drifts in the cloud's own electrostatic field with a velocity equal to the mobility times the field; diffusion and inertia are absent.

The radius of the cloud is b, its total charge is Q, the constant hole mobility is mob, and the permittivity of the medium (relative permittivity times ε₀) is ep. The field energy of the cloud is 3Q²/(5·4π·ep·b), and its edge moves outwards with the velocity mob·Q/(4π·ep·b²).

A strip pixel is centred on the cloud, with two parallel plane boundaries. The symbol u is the half-width of the strip divided by the radius of the cloud.
-/

open Real

namespace SelfRepellingHoleCloud

/-- The negative derivative of the field energy with respect to the cloud radius, multiplied by the velocity of the edge, equals 3·mob·Q³/(5(4π·ep)²b⁴). This product is the rate at which the expanding cloud releases field energy. -/
theorem field_energy_release_rate (b mob Q ep : ℝ) (hb : 0 < b) (hmob : 0 < mob) (hQ : 0 < Q) (hep : 0 < ep) :
    (-deriv (fun b ↦ 3 * Q ^ 2 / (5 * 4 * π * ep * b)) b) * mob * Q / (4 * π * ep * b ^ 2) = 3 * mob * Q ^ 3 / (5 * (4 * π * ep) ^ 2 * b ^ 4) := by
  have hder : HasDerivAt (fun b ↦ 3 * Q ^ 2 / (5 * 4 * π * ep * b)) _ b :=
    (hasDerivAt_const _ (3 * Q ^ 2)).fun_div ((hasDerivAt_id' _).const_mul (5 * 4 * π * ep)) (by positivity)
  rw [hder.deriv]
  field_simp
  ring

/-- The expression 1 − 3u/2 + u³/2, which for u ≤ 1 is the fraction of holes beyond the two strip boundaries, equals (1 − u)²(2 + u)/2. -/
theorem fraction_beyond_strip_factorised (u : ℝ) (hu : 0 < u) :
    1 - 3 * u / 2 + u ^ 3 / 2 = (1 - u) ^ 2 * (2 + u) / 2 := by
  ring

end SelfRepellingHoleCloud
